import Mathlib

/-!
# Algebra of the moment sum rules for tunnelling between two quantum Hall layers

Electrons tunnel weakly at zero temperature between two identical, independent, disorder-free, spin-polarised layers in the lowest Landau level with Coulomb interaction. Here f is the filling factor ν (physically 0 < f < 1), uu is the ground-state energy per particle u(ν), u1s is that of the filled level, u(1), sign included, and uc = uu − f·u1s is the correlation energy per particle.

The following inputs are not proved here. The electron removal and addition spectra have weights f and 1 − f and first moments 2f·uu and 2f(u1s − uu). A centroid is a first moment divided by its weight. The transfer spectrum is the cross-correlation of these spectra; its centroid is the mean transfer energy, the elementary charge times the current-weighted mean voltage. Particle–hole symmetry gives (1 − f)·u(1 − f) = f·uu + (1 − 2f)·u1s. The theorems are algebraic steps from these inputs.
-/

open Real

namespace AlgebraOfTheMomentSumRules

/-- The removal weight times the addition first moment, minus the addition weight times the removal first moment, equals 2f(f·u1s − uu). This combination is the first moment of the transfer spectrum. -/
theorem transfer_first_moment_from_spectral_moments (f uu u1s : ℝ) (hf : 0 < f) :
    f * 2 * f * (u1s - uu) - (1 - f) * 2 * f * uu = 2 * f * (f * u1s - uu) := by
  ring

/-- For positive filling f ≠ 1, the addition centroid 2f(u1s − uu)/(1 − f) minus the removal centroid 2·uu equals 2(f·u1s − uu)/(1 − f), the expression for the mean transfer energy. -/
theorem centroid_difference_eq_mean_transfer_energy (f uu u1s : ℝ) (hf : 0 < f) (hne : 1 - f ≠ 0) :
    2 * f * (u1s - uu) / (1 - f) - 2 * uu = 2 * (f * u1s - uu) / (1 - f) := by
  field_simp
  ring

/-- At filling 1/2, the expression for the mean transfer energy reduces to 2·u1s − 4·uu. -/
theorem mean_transfer_energy_at_half_filling (uu u1s : ℝ) :
    2 * (1 / 2 * u1s - uu) / (1 - 1 / 2) = 2 * u1s - 4 * uu := by
  ring

/-- For positive filling f ≠ 1, with the energy per particle written as f·u1s + uc, the addition centroid equals the exchange shift 2f·u1s minus 2f·uc/(1 − f). -/
theorem addition_centroid_in_terms_of_correlation_energy (f u1s uc : ℝ) (hf : 0 < f) (hne : 1 - f ≠ 0) :
    2 * f * (u1s - (f * u1s + uc)) / (1 - f) = 2 * f * u1s - 2 * f * uc / (1 - f) := by
  field_simp
  ring

/-- For positive filling f ≠ 1, with the energy per particle written as f·u1s + uc, the filled-level energy cancels from the expression for the mean transfer energy, leaving −2·uc/(1 − f). -/
theorem mean_transfer_energy_in_terms_of_correlation_energy (f u1s uc : ℝ) (hf : 0 < f) (hne : 1 - f ≠ 0) :
    2 * (f * u1s - (f * u1s + uc)) / (1 - f) = (-2) * uc / (1 - f) := by
  ring

/-- Subtracting (1 − f)²·u1s from f·uu + (1 − 2f)·u1s, the particle–hole expression for the energy per orbital at filling 1 − f, leaves f times the correlation energy per particle at filling f. -/
theorem particle_hole_identity_for_correlation_energy (f uu u1s : ℝ) (hf : 0 < f) :
    f * uu + (1 - 2 * f) * u1s - (1 - f) ^ 2 * u1s = f * (uu - f * u1s) := by
  ring

end AlgebraOfTheMomentSumRules
